import Mathlib

/-!
# Volume and coverage of hemispherical Cu₆Sn₅ scallops on a copper pad

A layer of Cu₆Sn₅ scallops lies between a flat square copper pad and liquid eutectic Sn–Pb. Each scallop is a hemisphere with its flat face on the pad, and the circular footprints do not overlap. Sp is the pad area and f the fraction of it covered by footprints; both stay fixed as the scallops coarsen. In the first three theorems all scallops have the same radius R, Ns is their number, treated as continuous, and Vs is their total volume. The total area of their curved faces is 2·f·Sp. In the theorem on unequal scallops, b, c and d are the radii of three scallops. In the theorem on the square array, R is instead the side length of the pad, and n is the number of touching scallops along each side, so that each has radius R/(2n).
-/

open Real

namespace VolumeAndCoverageOfHemisphericalCu

/-- Equal hemispherical scallops of radius R that cover the fraction f of the pad have the total volume 2·f·R·Sp/3. -/
theorem total_volume_of_equal_scallops (R Sp f Ns Vs : ℝ) (hR : 0 < R) (hSp : 0 < Sp) (hf : 0 < f)
    (eNs : Ns = f * Sp / (π * R ^ 2)) (eVs : Vs = Ns * 2 * π * R ^ 3 / 3) :
    Vs = 2 * f * R * Sp / 3 := by
  subst eVs eNs
  field_simp

/-- At fixed coverage and pad area, the derivative of the total scallop volume with respect to the common radius is 2·f·Sp/3, one third of the total curved area. -/
theorem deriv_total_volume_at_fixed_coverage (R Sp f : ℝ) (hR : 0 < R) (hSp : 0 < Sp) (hf : 0 < f) :
    deriv (fun R ↦ f * Sp / (π * R ^ 2) * 2 * π * R ^ 3 / 3) R = 2 * f * Sp / 3 := by
  have hder : HasDerivAt (fun R ↦ f * Sp / (π * R ^ 2) * 2 * π * R ^ 3 / 3) _ R :=
    (((((hasDerivAt_const _ (f * Sp)).fun_div (((hasDerivAt_id' _).fun_pow 2).const_mul π) (by positivity)).mul_const 2).mul_const π).fun_mul ((hasDerivAt_id' _).fun_pow 3)).div_const 3
  rw [hder.deriv]
  field_simp
  ring

/-- The volume of one scallop times the derivative of the number of scallops with respect to the common radius, at fixed coverage and pad area, is minus two thirds of the total curved area. -/
theorem volume_rate_of_vanishing_scallops (R Sp f : ℝ) (hR : 0 < R) (hSp : 0 < Sp) (hf : 0 < f) :
    2 * π * R ^ 3 / 3 * deriv (fun R ↦ f * Sp / (π * R ^ 2)) R = (-2) * (2 * f * Sp) / 3 := by
  have hder : HasDerivAt (fun R ↦ f * Sp / (π * R ^ 2)) _ R :=
    (hasDerivAt_const _ (f * Sp)).fun_div (((hasDerivAt_id' _).fun_pow 2).const_mul π) (by positivity)
  rw [hder.deriv]
  field_simp
  ring

/-- For three scallops, three times the sum of the cubed radii minus the product of the sum of the radii and the sum of their squares equals a sum over the three pairs. Each pair contributes the squared difference of its radii times their sum. -/
theorem radius_sums_identity_for_three_scallops (b c d : ℝ) (hb : 0 < b) (hc : 0 < c) (hd : 0 < d) :
    3 * (b ^ 3 + c ^ 3 + d ^ 3) - (b + c + d) * (b ^ 2 + c ^ 2 + d ^ 2) = (b - c) ^ 2 * (b + c) + (b - d) ^ 2 * (b + d) + (c - d) ^ 2 * (c + d) := by
  ring

/-- In a square array of touching scallops with n along each side of the pad, the footprints cover the fraction π/4 of the pad, whatever n and the side length are. -/
theorem coverage_of_square_array_eq_pi_div_four (R n : ℝ) (hR : 0 < R) (hn : 0 < n) :
    n ^ 2 * π * (R / (2 * n)) ^ 2 / R ^ 2 = π / 4 := by
  field_simp
  ring

end VolumeAndCoverageOfHemisphericalCu
